import Mathlib

/-!
# Triangular etch pits in a WS₂ layer: edge length and pit density

An oxidant etches the top layer of a WS₂ film. Pits with mean number n per area are centred at independent, uniformly random points and all start at time zero. Each is an equilateral triangle, all with the same orientation, whose edges advance along their normals at constant speed v. Overlapping pits merge. At time t, the distance from a pit's centre to each of its edges is r = v t, and the fraction of the layer that remains is X = exp(−3√3 n v² t²). L is the length of exposed layer edge per unit area of film. The moving edges account for the whole loss of layer, so L is −dX/dt divided by v. Expressed through X and L, the pit density is L²/(12√3 X² (−log X)), where log is the natural logarithm.
-/

open Real

namespace TriangularEtchPitsInAWs

/-- The rate at which the remaining fraction of the layer decreases, divided by the edge speed v, equals 6√3 n v t times the remaining fraction. -/
theorem layer_loss_rate_div_edge_speed (n v t : ℝ) (hn : 0 < n) (hv : 0 < v) (ht : 0 < t) :
    (-deriv (fun t ↦ exp ((-3) * √3 * n * v ^ 2 * t ^ 2)) t) / v = 6 * √3 * n * v * t * exp ((-3) * √3 * n * v ^ 2 * t ^ 2) := by
  have hder : HasDerivAt (fun t ↦ exp ((-3) * √3 * n * v ^ 2 * t ^ 2)) _ t :=
    (((hasDerivAt_id' _).fun_pow 2).const_mul ((-3) * √3 * n * v ^ 2)).exp
  rw [hder.deriv]
  field_simp
  ring

/-- The derivative of the edge length per area, 6√3 n r exp(−3√3 n r²), with respect to r is 6√3 n (1 − 6√3 n r²) exp(−3√3 n r²). -/
theorem deriv_edge_length_per_area_wrt_pit_inner_radius (r n : ℝ) (hr : 0 < r) (hn : 0 < n) :
    deriv (fun r ↦ 6 * √3 * n * r * exp ((-3) * √3 * n * r ^ 2)) r = 6 * √3 * n * (1 - 6 * √3 * n * r ^ 2) * exp ((-3) * √3 * n * r ^ 2) := by
  have hder : HasDerivAt (fun r ↦ 6 * √3 * n * r * exp ((-3) * √3 * n * r ^ 2)) _ r :=
    ((hasDerivAt_id' _).const_mul (6 * √3 * n)).fun_mul (((hasDerivAt_id' _).fun_pow 2).const_mul ((-3) * √3 * n)).exp
  rw [hder.deriv]
  ring

/-- With L held fixed, X times the derivative with respect to X of the logarithm of the pit density, as computed from X and L, is −1/log X − 2. -/
theorem relative_sensitivity_of_pit_density_to_remaining_fraction (X L : ℝ) (hX : 0 < X) (hL : 0 < L) (hne : 12 * √3 * X ^ 2 * (-log X) ≠ 0)
    (hne1 : log X ≠ 0) :
    X * deriv (fun X ↦ log (L ^ 2 / (12 * √3 * X ^ 2 * (-log X)))) X = (-1) / log X - 2 := by
  have hder : HasDerivAt (fun X ↦ log (L ^ 2 / (12 * √3 * X ^ 2 * (-log X)))) _ X :=
    ((hasDerivAt_const _ (L ^ 2)).fun_div ((((hasDerivAt_id' _).fun_pow 2).const_mul (12 * √3)).fun_mul ((hasDerivAt_id' _).log (by positivity)).fun_neg) hne).log (by positivity)
  rw [hder.deriv]
  field_simp
  ring

end TriangularEtchPitsInAWs
